import Mathlib

/-!
# Grain-boundary sliding in a ceramic with a viscous glassy film

An aggregate of equal, isotropic elastic spheres of radius R0 is held at a fixed, small, traceless strain e. Grain centres and normal boundary displacements follow this strain. Mirror-image surfaces of neighbouring grains slide across a Newtonian film of fixed width w0 and viscosity et. Inertia and film volume are neglected.

The grains have Poisson ratio s and shear modulus G0. At time t, a surface element with outward normal n has tangential displacement R0(1 + kp·bt)(e n)ₜ and shear traction 2·G0·(1 + bt)(e n)ₜ, where (e n)ₜ is the tangential part of e n. So bt = 0 is uniform strain and bt = −1 is full relaxation. The coefficient kp is also written k, and tau0 is the relaxation time. The ratio of relaxed to unrelaxed shear modulus is 1 − 3k/5, also written gs; the bulk modulus does not relax.
-/

open Real

namespace GrainBoundarySlidingInACeramic

/-- With k = (7 − 10s)/(7 − 4s), the ratio of relaxed to unrelaxed shear modulus, 1 − 3k/5, equals 2(7 + 5s)/(5(7 − 4s)). -/
theorem relaxed_shear_modulus_ratio_from_poisson_ratio (s k : ℝ) (hs : 0 < s) (hne : 7 - 4 * s ≠ 0) (hne1 : 5 * (7 - 4 * s) ≠ 0)
    (ek : k = (7 - 10 * s) / (7 - 4 * s)) :
    1 - 3 * k / 5 = 2 * (7 + 5 * s) / (5 * (7 - 4 * s)) := by
  subst ek
  grind

/-- With this shear modulus ratio gs and an unchanged bulk modulus, the ratio of relaxed to unrelaxed Young's modulus, given by the left-hand side, equals (7 + 5s)/(2(7 + s − 5s²)). -/
theorem relaxed_young_modulus_ratio_from_poisson_ratio (s gs : ℝ) (hs : 0 < s) (hne : 5 * (7 - 4 * s) ≠ 0)
    (hne1 : 2 * (1 + s) / (3 * gs) + (1 - 2 * s) / 3 ≠ 0) (hne2 : 3 * gs ≠ 0)
    (hne3 : 2 * (7 + s - 5 * s ^ 2) ≠ 0) (egs : gs = 2 * (7 + 5 * s) / (5 * (7 - 4 * s))) :
    1 / (2 * (1 + s) / (3 * gs) + (1 - 2 * s) / 3) = (7 + 5 * s) / (2 * (7 + s - 5 * s ^ 2)) := by
  subst egs
  grind

/-- The exponential course bt = exp(−t/tau0) − 1, with tau0 = kp·et·(2·R0)/(2·G0·w0), satisfies the balance between the grain's shear traction and the viscous traction of the film. -/
theorem exponential_relaxation_satisfies_film_traction_balance (t kp et G0 w0 R0 tau0 bt : ℝ) (ht : 0 < t) (hkp : 0 < kp) (het : 0 < et) (hG0 : 0 < G0)
    (hw0 : 0 < w0) (hR0 : 0 < R0) (etau0 : tau0 = kp * et * (2 * R0) / (2 * G0 * w0))
    (ebt : bt = exp ((-t) / tau0) - 1) :
    2 * G0 * (1 + bt) = (-et) / w0 * 2 * kp * R0 * deriv (fun t ↦ exp ((-t) / (kp * et * (2 * R0) / (2 * G0 * w0))) - 1) t := by
  subst ebt etau0
  have hder : HasDerivAt (fun t ↦ exp ((-t) / (kp * et * (2 * R0) / (2 * G0 * w0))) - 1) _ t :=
    ((hasDerivAt_id' _).fun_neg.div_const (kp * et * (2 * R0) / (2 * G0 * w0))).exp.sub_const 1
  rw [hder.deriv]
  field_simp
  ring

end GrainBoundarySlidingInACeramic
